import Mathlib

/-!
# Velocity of a circuit board's bending mode during a half-sine acceleration pulse

A thin, uniform, undamped elastic board is simply supported along two edges. The supports receive a half-sine acceleration pulse of peak As and duration T, a(t) = As·sin(πt/T) for 0 ≤ t ≤ T, where t is the time since the pulse began. For a driven bending mode of angular frequency ws, let y be its deflection relative to the supports, divided by its participation factor. It obeys y″ + ws²·y = −a(t) and starts from rest. The frequency ratio rr = ws·T/π is the pulse duration divided by half the mode's period, so ws·t/rr = πt/T. The quantities As, ws and rr are positive, and rr ≠ 1. During the pulse the solution is

y(t) = (As/ws²)·rr/(1 − rr²)·(rr·sin(ws·t/rr) − sin(ws·t)).

The theorems concern the time derivative of this expression.
-/

open Real

namespace VelocityOfACircuitBoardS

/-- For t > 0, the expression for the mode's displacement during the pulse has the time derivative (As/ws)·rr/(1 − rr²)·(cos(ws·t/rr) − cos(ws·t)). -/
theorem modal_velocity_during_pulse (t As ws rr : ℝ) (ht : 0 < t) (hAs : 0 < As) (hws : 0 < ws) (hrr : 0 < rr)
    (hne : 1 - rr ^ 2 ≠ 0) :
    deriv (fun t ↦ As / ws ^ 2 * rr / (1 - rr ^ 2) * (rr * sin (ws * t / rr) - sin (ws * t))) t = As / ws * rr / (1 - rr ^ 2) * (cos (ws * t / rr) - cos (ws * t)) := by
  have hder : HasDerivAt (fun t ↦ As / ws ^ 2 * rr / (1 - rr ^ 2) * (rr * sin (ws * t / rr) - sin (ws * t))) _ t :=
    (((((hasDerivAt_id' _).const_mul ws).div_const rr).sin.const_mul rr).fun_sub ((hasDerivAt_id' _).const_mul ws).sin).const_mul (As / ws ^ 2 * rr / (1 - rr ^ 2))
  rw [hder.deriv]
  field_simp

/-- The expression for the mode's displacement during the pulse has zero time derivative at t = 0, so it meets the initial condition of zero velocity relative to the supports. -/
theorem modal_velocity_zero_at_pulse_start (As ws rr : ℝ) (hAs : 0 < As) (hws : 0 < ws) (hrr : 0 < rr) (hne : 1 - rr ^ 2 ≠ 0) :
    deriv (fun t ↦ As / ws ^ 2 * rr / (1 - rr ^ 2) * (rr * sin (ws * t / rr) - sin (ws * t))) 0 = 0 := by
  have hder : HasDerivAt (fun t ↦ As / ws ^ 2 * rr / (1 - rr ^ 2) * (rr * sin (ws * t / rr) - sin (ws * t))) _ 0 :=
    (((((hasDerivAt_id' _).const_mul ws).div_const rr).sin.const_mul rr).fun_sub ((hasDerivAt_id' _).const_mul ws).sin).const_mul (As / ws ^ 2 * rr / (1 - rr ^ 2))
  rw [hder.deriv]
  field_simp
  ring

end VelocityOfACircuitBoardS
